import Mathlib

/-!
# Steam-to-hydrogen ratio and hydrogen supply in the selective oxidation of silicon beside a metal

An ideal mixture of steam, hydrogen, oxygen and inert argon, in internal equilibrium at fixed temperature and total pressure P, is a reservoir for pure solids (silicon, a metal, their oxides). Here x and y are the steam and hydrogen mole fractions of the equilibrated gas, and s = x + y. An element oxidises when the steam-to-hydrogen ratio x/y = x/(s − x) exceeds r, the ratio at which it coexists with its oxide. The symbol k is the equilibrium constant of H₂ + ½ O₂ → H₂O, and pr = P/p° is the total pressure divided by the standard pressure. By mass action the oxygen mole fraction is (x/(k·y))²/pr. The hydrogen supplied minus twice the oxygen supplied, per mole of equilibrated gas, is therefore u = y − 2(x/(k·y))²/pr.
-/

open Real

namespace SteamToHydrogenRatioAndHydrogen

/-- At fixed combined fraction s of steam and hydrogen, and for x ≠ s, the derivative of the steam-to-hydrogen ratio x/(s − x) with respect to the steam fraction x is s/(s − x)². -/
theorem deriv_steam_hydrogen_ratio_wrt_steam_fraction (x s : ℝ) (hx : 0 < x) (hs : 0 < s) (hne : s - x ≠ 0) (hne1 : (s - x) ^ 2 ≠ 0) :
    deriv (fun x ↦ x / (s - x)) x = s / (s - x) ^ 2 := by
  have hder : HasDerivAt (fun x ↦ x / (s - x)) _ x :=
    (hasDerivAt_id' _).fun_div ((hasDerivAt_id' _).const_sub s) hne
  rw [hder.deriv]
  ring

/-- At the steam fraction x = s·r/(1 + r), the steam-to-hydrogen ratio x/(s − x) equals the coexistence ratio r. -/
theorem steam_hydrogen_ratio_at_edge_eq_coexistence_ratio (s r : ℝ) (hs : 0 < s) (hr : 0 < r) (hne : s - s * r / (1 + r) ≠ 0) :
    s * r / (1 + r) / (s - s * r / (1 + r)) = r := by
  field_simp
  ring

/-- At fixed steam fraction x, equilibrium constant k and pressure ratio pr, the derivative of the net hydrogen supply u = y − 2(x/(k·y))²/pr with respect to the hydrogen fraction y is 1 + 4x²/(pr·k²·y³). -/
theorem deriv_net_hydrogen_supply_wrt_hydrogen_fraction (pr x y k : ℝ) (hpr : 0 < pr) (hx : 0 < x) (hy : 0 < y) (hk : 0 < k) :
    deriv (fun y ↦ y - 2 * (x / (k * y)) ^ 2 / pr) y = 1 + 4 * x ^ 2 / (pr * k ^ 2 * y ^ 3) := by
  have hder : HasDerivAt (fun y ↦ y - 2 * (x / (k * y)) ^ 2 / pr) _ y :=
    (hasDerivAt_id' _).fun_sub (((((hasDerivAt_const _ x).fun_div ((hasDerivAt_id' _).const_mul k) (by positivity)).fun_pow 2).const_mul 2).div_const pr)
  rw [hder.deriv]
  grind

end SteamToHydrogenRatioAndHydrogen
